import Mathlib

/-!
# Critical thickness and charge transfer across a polar film

An insulating film of thickness d, permittivity ep and band gap Eb carries polar charge densities −P and +P on its faces; e1 is the elementary charge. The premises are a linear dielectric, rigid bands, zero temperature, no applied field, and carriers confined to the faces. With constant densities of states (per energy and area) g_v for the negative face's valence band and g_c for the positive face's conduction band, 1/gs = 1/g_v + 1/g_c. The critical thickness is dcs = ep·Eb/(e1·P), and ls = ep/(e1²·gs) is a second length. For d > dcs, electrons pass from the negative to the positive face. In that equilibrium qs is the magnitude of the transferred charge per area, Vs the voltage across the film and Ums the energy per area. The theorems are algebraic identities that take these quantities' closed forms as hypotheses.
-/

open Real

namespace CriticalThicknessAndChargeTransferAcross

/-- The energy Eb − e1·P·d/ep needed to move one electron from the valence edge of the negative face to the conduction edge of the positive face equals Eb(1 − d/dcs). -/
theorem excitation_energy_in_terms_of_critical_thickness (P ep d Eb e1 dcs : ℝ) (hP : 0 < P) (hep : 0 < ep) (hd : 0 < d) (hEb : 0 < Eb)
    (he1 : 0 < e1) (edcs : dcs = ep * Eb / (e1 * P)) :
    Eb - e1 * P * d / ep = Eb * (1 - d / dcs) := by
  subst edcs
  field_simp

/-- After transfer of qs = P(d − dcs)/(d + ls), the charge left uncompensated is P − qs = P(dcs + ls)/(d + ls). -/
theorem uncompensated_charge_after_transfer (P ep d Eb e1 gs dcs ls qs : ℝ) (hP : 0 < P) (hep : 0 < ep) (hd : 0 < d) (hEb : 0 < Eb)
    (he1 : 0 < e1) (hgs : 0 < gs) (edcs : dcs = ep * Eb / (e1 * P))
    (els : ls = ep / (e1 ^ 2 * gs)) (eqs : qs = P * (d - dcs) / (d + ls)) :
    P - qs = P * (dcs + ls) / (d + ls) := by
  subst eqs els edcs
  field_simp
  ring

/-- The voltage (P − qs)d/ep produced by the uncompensated charge equals Vs = (Eb/e1)(1 + ls/dcs)/(1 + ls/d). -/
theorem voltage_from_uncompensated_charge (P ep d Eb e1 gs dcs ls Vs qs : ℝ) (hP : 0 < P) (hep : 0 < ep) (hd : 0 < d)
    (hEb : 0 < Eb) (he1 : 0 < e1) (hgs : 0 < gs) (edcs : dcs = ep * Eb / (e1 * P))
    (els : ls = ep / (e1 ^ 2 * gs)) (eVs : Vs = Eb / e1 * (1 + ls / dcs) / (1 + ls / d))
    (eqs : qs = P * (d - dcs) / (d + ls)) :
    (P - qs) * d / ep = Vs := by
  subst eqs eVs els edcs
  field_simp
  ring

/-- The voltage Vs and the transferred charge qs satisfy e1·Vs = Eb + qs/(e1·gs), the condition that the two faces have a common Fermi level. -/
theorem fermi_levels_of_faces_agree (P ep d Eb e1 gs dcs ls Vs qs : ℝ) (hP : 0 < P) (hep : 0 < ep) (hd : 0 < d)
    (hEb : 0 < Eb) (he1 : 0 < e1) (hgs : 0 < gs) (edcs : dcs = ep * Eb / (e1 * P))
    (els : ls = ep / (e1 ^ 2 * gs)) (eVs : Vs = Eb / e1 * (1 + ls / dcs) / (1 + ls / d))
    (eqs : qs = P * (d - dcs) / (d + ls)) :
    e1 * Vs = Eb + qs / (e1 * gs) := by
  subst eqs eVs els edcs
  field_simp
  ring

/-- The difference between P(1 − dcs/d), the transferred charge for a large density of states, and qs is the fraction ls/(d + ls) of the former. -/
theorem charge_shortfall_from_large_density_of_states_value (P ep d Eb e1 gs dcs ls qs : ℝ) (hP : 0 < P) (hep : 0 < ep) (hd : 0 < d) (hEb : 0 < Eb)
    (he1 : 0 < e1) (hgs : 0 < gs) (edcs : dcs = ep * Eb / (e1 * P))
    (els : ls = ep / (e1 ^ 2 * gs)) (eqs : qs = P * (d - dcs) / (d + ls)) :
    P * (1 - dcs / d) - qs = P * (1 - dcs / d) * ls / (d + ls) := by
  subst eqs els edcs
  field_simp
  ring

/-- The ratio of the length ls to the critical thickness dcs equals P/(e1·gs·Eb). -/
theorem ratio_of_second_length_to_critical_thickness (P ep Eb e1 gs dcs ls : ℝ) (hP : 0 < P) (hep : 0 < ep) (hEb : 0 < Eb) (he1 : 0 < e1)
    (hgs : 0 < gs) (edcs : dcs = ep * Eb / (e1 * P)) (els : ls = ep / (e1 ^ 2 * gs)) :
    ls / dcs = P / (e1 * gs * Eb) := by
  subst els edcs
  field_simp

/-- The relative excess of e1·Vs over the gap Eb equals ls/dcs times the transferred fraction qs/P. -/
theorem relative_excess_of_voltage_over_gap (P ep d Eb e1 gs dcs ls Vs qs : ℝ) (hP : 0 < P) (hep : 0 < ep) (hd : 0 < d)
    (hEb : 0 < Eb) (he1 : 0 < e1) (hgs : 0 < gs) (edcs : dcs = ep * Eb / (e1 * P))
    (els : ls = ep / (e1 ^ 2 * gs)) (eVs : Vs = Eb / e1 * (1 + ls / dcs) / (1 + ls / d))
    (eqs : qs = P * (d - dcs) / (d + ls)) :
    (e1 * Vs - Eb) / Eb = ls / dcs * (qs / P) := by
  subst eqs eVs els edcs
  field_simp
  ring

/-- At the transferred charge qs, the electrostatic energy (P − qs)²d/(2·ep) and the band energy Eb·qs/e1 + qs²/(2·e1²·gs) add up to Ums = (P²/(2·ep))·[d − (d − dcs)²/(d + ls)]. -/
theorem film_energy_at_transferred_charge (P ep d Eb e1 gs dcs ls Ums qs : ℝ) (hP : 0 < P) (hep : 0 < ep) (hd : 0 < d)
    (hEb : 0 < Eb) (he1 : 0 < e1) (hgs : 0 < gs) (edcs : dcs = ep * Eb / (e1 * P))
    (els : ls = ep / (e1 ^ 2 * gs))
    (eUms : Ums = P ^ 2 / (2 * ep) * (d - (d - dcs) ^ 2 / (d + ls)))
    (eqs : qs = P * (d - dcs) / (d + ls)) :
    (P - qs) ^ 2 * d / (2 * ep) + Eb * qs / e1 + qs ^ 2 / (2 * e1 ^ 2 * gs) = Ums := by
  subst eqs eUms els edcs
  field_simp
  ring

/-- The energy Ums equals the band energy of a complete transfer, P·Eb/e1 + P²/(2·e1²·gs), minus the thickness-dependent term P²(dcs + ls)²/(2·ep·(d + ls)). -/
theorem film_energy_as_complete_transfer_energy_minus_thickness_term (P ep d Eb e1 gs dcs ls Ums : ℝ) (hP : 0 < P) (hep : 0 < ep) (hd : 0 < d) (hEb : 0 < Eb)
    (he1 : 0 < e1) (hgs : 0 < gs) (edcs : dcs = ep * Eb / (e1 * P))
    (els : ls = ep / (e1 ^ 2 * gs))
    (eUms : Ums = P ^ 2 / (2 * ep) * (d - (d - dcs) ^ 2 / (d + ls))) :
    Ums = P * Eb / e1 + P ^ 2 / (2 * e1 ^ 2 * gs) - P ^ 2 * (dcs + ls) ^ 2 / (2 * ep * (d + ls)) := by
  subst eUms els edcs
  field_simp
  ring

/-- The thickness-independent part of the film's energy, P²(2·dcs + ls)/(2·ep), equals P·Eb/e1 + P²/(2·e1²·gs), the band energy of transferring the whole charge P. -/
theorem thick_film_energy_eq_band_energy_of_complete_transfer (P ep Eb e1 gs dcs ls : ℝ) (hP : 0 < P) (hep : 0 < ep) (hEb : 0 < Eb) (he1 : 0 < e1)
    (hgs : 0 < gs) (edcs : dcs = ep * Eb / (e1 * P)) (els : ls = ep / (e1 ^ 2 * gs)) :
    P ^ 2 * (2 * dcs + ls) / (2 * ep) = P * Eb / e1 + P ^ 2 / (2 * e1 ^ 2 * gs) := by
  subst els edcs
  field_simp

end CriticalThicknessAndChargeTransferAcross
